import Mathlib

/-!
# Slope of oxygen isobars in a model FeO–Fe₂O₃–SiO₂ melt

An FeO–Fe₂O₃–SiO₂ melt at fixed temperature and total pressure is described by the components O, FeO and SiO₂, with Fe₂O₃ = 2 FeO + O. The model mixes FeO, ½Fe₂O₃ and SiO₂ ideally, apart from an FeO–SiO₂ attraction of dimensionless strength ks. The amounts of the components FeO (all the iron) and SiO₂ are n2 and n3, their sum is ntot, and Ss = n3/ntot is the silica fraction. On a curve of constant oxygen pressure, the ferric-to-ferrous ratio is taken as zi = r·exp(−ks·Ss), where r is proportional to the fourth root of that pressure. The ferric fraction of the iron is fi, or ff, and the amount of component O is n2·fi/2. The isobar slope mi is the derivative of this amount with respect to n2 at constant n3 and oxygen pressure. The coefficient cc stands for ks·Ss·(1 − Ss).
-/

open Real

namespace SlopeOfOxygenIsobarsInA

/-- Along an oxygen isobar of the model melt, the derivative of the amount of component O with respect to n2 at fixed n3 is (fi/2)·(1 + ks·Ss·(1 − Ss)·(1 − fi)). -/
theorem isobar_slope_from_ferric_fraction (n2 n3 r ks ntot Ss zi fi mi : ℝ) (hn2 : 0 < n2) (hn3 : 0 < n3) (hr : 0 < r)
    (hks : 0 < ks) (entot : ntot = n2 + n3) (eSs : Ss = n3 / ntot)
    (ezi : zi = r * exp ((-ks) * n3 / (n2 + n3))) (efi : fi = zi / (1 + zi))
    (emi : mi = fi / 2 * (1 + ks * Ss * (1 - Ss) * (1 - fi))) :
    deriv (fun n2 ↦ n2 * (r * exp ((-ks) * n3 / (n2 + n3)) / (1 + r * exp ((-ks) * n3 / (n2 + n3)))) / 2) n2 = mi := by
  subst emi efi ezi eSs entot
  have hder : HasDerivAt (fun n2 ↦ n2 * (r * exp ((-ks) * n3 / (n2 + n3)) / (1 + r * exp ((-ks) * n3 / (n2 + n3)))) / 2) _ n2 :=
    ((hasDerivAt_id' _).fun_mul ((((hasDerivAt_const _ ((-ks) * n3)).fun_div ((hasDerivAt_id' _).add_const n3) (by positivity)).exp.const_mul r).fun_div ((((hasDerivAt_const _ ((-ks) * n3)).fun_div ((hasDerivAt_id' _).add_const n3) (by positivity)).exp.const_mul r).const_add 1) (by positivity))).div_const 2
  rw [hder.deriv]
  field_simp
  ring

/-- One minus twice the isobar slope equals the ferrous fraction 1 − ff times 1 − cc·ff. -/
theorem one_sub_two_mul_isobar_slope_factorization (ff cc : ℝ) (hff : 0 < ff) (hcc : 0 < cc) :
    1 - 2 * (ff / 2 * (1 + cc * (1 - ff))) = (1 - ff) * (1 - cc * ff) := by
  ring

/-- At fixed cc, the derivative of the isobar slope with respect to the ferric fraction ff is (1 + cc − 2·cc·ff)/2. -/
theorem deriv_isobar_slope_wrt_ferric_fraction (ff cc : ℝ) (hff : 0 < ff) (hcc : 0 < cc) :
    deriv (fun ff ↦ ff / 2 * (1 + cc * (1 - ff))) ff = (1 + cc - 2 * cc * ff) / 2 := by
  have hder : HasDerivAt (fun ff ↦ ff / 2 * (1 + cc * (1 - ff))) _ ff :=
    ((hasDerivAt_id' _).div_const 2).fun_mul ((((hasDerivAt_id' _).const_sub 1).const_mul cc).const_add 1)
  rw [hder.deriv]
  ring

end SlopeOfOxygenIsobarsInA
